import Mathlib

/-!
# Electron flight in the three-step model: kinetic energy and two derivatives

An electron of charge −q1 and mass m1 moves in a uniform laser field F1·cos p, with amplitude F1, angular frequency w1 and phase p = w1·t at time t. It is released at rest at the ion (x = 0) at phase p0 and then obeys Newton's nonrelativistic equation, without the ion's force or the magnetic force. Its velocity is (q1·F1/(m1·w1))·(sin p0 − sin p). Its position, in units of q1·F1/(m1·w1²), is g = cos p − cos p0 + (p − p0)·sin p0. The ponderomotive energy is Up = q1²·F1²/(4·m1·w1²).

For an electron that returns to the ion (g = 0), th is half the phase elapsed between release and return. With s = sin th and b = (sin th)/th − cos th, its return energy is 8·Up·s²·b²/(s² + b²). The theorems take all their variables to be positive.
-/

open Real

namespace ElectronFlightInTheThreeStep

/-- The kinetic energy of an electron with velocity (q1·F1/(m1·w1))·(sin p0 − sin p) equals 2·Up·(sin p − sin p0)². -/
theorem kinetic_energy_in_terms_of_ponderomotive_energy (p p0 q1 F1 w1 m1 : ℝ) (hp : 0 < p) (hp0 : 0 < p0) (hq1 : 0 < q1) (hF1 : 0 < F1)
    (hw1 : 0 < w1) (hm1 : 0 < m1) :
    m1 / 2 * (q1 * F1 / (m1 * w1) * (sin p0 - sin p)) ^ 2 = 2 * q1 ^ 2 * F1 ^ 2 / (4 * m1 * w1 ^ 2) * (sin p - sin p0) ^ 2 := by
  field_simp
  ring

/-- At fixed phase p, the derivative of the scaled position g with respect to the release phase p0 is (p − p0)·cos p0. -/
theorem deriv_scaled_position_wrt_release_phase (p p0 : ℝ) (hp : 0 < p) (hp0 : 0 < p0) :
    deriv (fun p0 ↦ cos p - cos p0 + (p - p0) * sin p0) p0 = (p - p0) * cos p0 := by
  have hder : HasDerivAt (fun p0 ↦ cos p - cos p0 + (p - p0) * sin p0) _ p0 :=
    ((hasDerivAt_id' _).cos.const_sub (cos p)).fun_add (((hasDerivAt_id' _).const_sub p).fun_mul (hasDerivAt_id' _).sin)
  rw [hder.deriv]
  ring

/-- The derivative of b = (sin th)/th − cos th with respect to the half travel phase th is sin th − b/th. -/
theorem deriv_b_wrt_half_travel_phase (th : ℝ) (hth : 0 < th) :
    deriv (fun th ↦ sin th / th - cos th) th = sin th - (sin th / th - cos th) / th := by
  have hder : HasDerivAt (fun th ↦ sin th / th - cos th) _ th :=
    ((hasDerivAt_id' _).sin.fun_div (hasDerivAt_id' _) (by positivity)).fun_sub (hasDerivAt_id' _).cos
  rw [hder.deriv]
  field_simp
  ring

end ElectronFlightInTheThreeStep
